import Mathlib

/-!
# March–Dollase pole density of needle-like grains with in-plane anisotropy

Needle-like grains in a film start with uniformly distributed axes, which turn like material lines under homogeneous stretches √q·exp(ep) along x, √q·exp(−ep) along y and 1/q along the film normal. Here q > 0 is the March–Dollase parameter and ep the in-plane anisotropy. A needle axis has polar angle a from the normal and azimuth ph from x.

The following expressions are taken as given. The pole density, relative to a random film, is Qf^(−3/2), with Qf = q²cos²a + gg·sin²a/q and the azimuthal factor gg = cosh(2·ep) − sinh(2·ep)·cos(2·ph). For ep = 0 it becomes the March–Dollase density Qm^(−3/2), with Qm = q²cos²a + sin²a/q. The in-plane weight is sv = sin²a/(q³cos²a + sin²a). The scan integral, of the pole density times sin a over 0 ≤ a ≤ π/2 at fixed ph, equals 1/gg.
-/

open Real

namespace MarchDollasePoleDensityOfNeedle

/-- In the film plane, a = π/2, the March–Dollase density equals q^(3/2). -/
theorem march_dollase_density_in_film_plane (q : ℝ) (hq : 0 < q)
    (hne : (√(q ^ 2 * (cos (π / 2)) ^ 2 + (sin (π / 2)) ^ 2 / q)) ^ 3 ≠ 0) :
    1 / (√(q ^ 2 * (cos (π / 2)) ^ 2 + (sin (π / 2)) ^ 2 / q)) ^ 3 = (√q) ^ 3 := by
  norm_num

/-- The bracket Qf of the anisotropic pole density equals the March–Dollase bracket Qm times 1 + sv·(gg − 1). -/
theorem anisotropic_bracket_factors_through_march_dollase_bracket (q a ph ep gg Qf Qm sv : ℝ) (hq : 0 < q) (ha : 0 < a) (hph : 0 < ph)
    (hne : q ^ 3 * (cos a) ^ 2 + (sin a) ^ 2 ≠ 0)
    (egg : gg = cosh (2 * ep) - sinh (2 * ep) * cos (2 * ph))
    (eQf : Qf = q ^ 2 * (cos a) ^ 2 + gg * (sin a) ^ 2 / q)
    (eQm : Qm = q ^ 2 * (cos a) ^ 2 + (sin a) ^ 2 / q)
    (esv : sv = (sin a) ^ 2 / (q ^ 3 * (cos a) ^ 2 + (sin a) ^ 2)) :
    Qm * (1 + sv * (gg - 1)) = Qf := by
  subst esv eQm eQf egg
  field_simp
  ring

/-- At a fixed azimuth ph > 0, the derivative of the scan integral's value 1/gg with respect to the anisotropy ep is 2·cos(2·ph) at ep = 0. -/
theorem scan_integral_first_order_coefficient_in_anisotropy (ph : ℝ) (hph : 0 < ph) (hne : cosh (2 * 0) - sinh (2 * 0) * cos (2 * ph) ≠ 0) :
    deriv (fun ep ↦ 1 / (cosh (2 * ep) - sinh (2 * ep) * cos (2 * ph))) 0 = 2 * cos (2 * ph) := by
  have hder : HasDerivAt (fun ep ↦ 1 / (cosh (2 * ep) - sinh (2 * ep) * cos (2 * ph))) _ 0 :=
    (hasDerivAt_const _ 1).fun_div (((hasDerivAt_id' _).const_mul 2).cosh.fun_sub (((hasDerivAt_id' _).const_mul 2).sinh.mul_const (cos (2 * ph)))) (by positivity)
  rw [hder.deriv]
  norm_num

/-- The in-plane weight sv equals one minus (q·cos a)²/Qm, the share of the normal term in the March–Dollase bracket. -/
theorem in_plane_weight_eq_one_sub_normal_share (q a Qm sv : ℝ) (hq : 0 < q) (ha : 0 < a) (hne : q ^ 3 * (cos a) ^ 2 + (sin a) ^ 2 ≠ 0)
    (hne1 : Qm ≠ 0) (eQm : Qm = q ^ 2 * (cos a) ^ 2 + (sin a) ^ 2 / q)
    (esv : sv = (sin a) ^ 2 / (q ^ 3 * (cos a) ^ 2 + (sin a) ^ 2)) :
    1 - (q * cos a) ^ 2 / Qm = sv := by
  subst esv eQm
  field_simp
  ring

end MarchDollasePoleDensityOfNeedle
